import Mathlib

/-!
# Dickson charge pump under load: output resistance and energy balance

A Dickson charge pump with n stages raises a supply voltage V by passing charge along a chain of capacitors. Each stage has a top node, joined by a capacitance C to a clock line and by a parasitic capacitance P to ground. Neighbouring stages have opposite clocks, which switch between 0 and V at frequency fr. The switches are ideal and connected nodes settle fully. The pump is in its periodic steady state, with a constant load current J and a constant output voltage. In each period the charge q = J/fr passes every switch, and the output voltage is V + n(V·C/(C + P) − J/(fr·(C + P))). For the energy balance, the clock drivers connect their lines to the supply or to ground; the energy for operating the switches and any capacitance from the clock lines to ground are left out.
-/

open Real

namespace DicksonChargePumpUnderLoadOutput

/-- The output resistance, which is minus the derivative of the output voltage with respect to the load current J, equals n/(fr·(C + P)). -/
theorem output_resistance_eq_neg_deriv_output_voltage (C P V J fr n : ℝ) (hC : 0 < C) (hP : 0 < P) (hV : 0 < V) (hJ : 0 < J) (hfr : 0 < fr)
    (hn : 0 < n) :
    -deriv (fun J ↦ V + n * (V * C / (C + P) - J / (fr * (C + P)))) J = n / (fr * (C + P)) := by
  have hder : HasDerivAt (fun J ↦ V + n * (V * C / (C + P) - J / (fr * (C + P)))) _ J :=
    ((((hasDerivAt_id' _).div_const (fr * (C + P))).const_sub (V * C / (C + P))).const_mul n).const_add V
  rw [hder.deriv]
  ring

/-- The derivative of the output voltage with respect to the parasitic capacitance P, at fixed load current and clock frequency, is −n·(C·V − J/fr)/(C + P)². -/
theorem deriv_output_voltage_wrt_parasitic_capacitance (C P V J fr n : ℝ) (hC : 0 < C) (hP : 0 < P) (hV : 0 < V) (hJ : 0 < J) (hfr : 0 < fr)
    (hn : 0 < n) :
    deriv (fun P ↦ V + n * (V * C / (C + P) - J / (fr * (C + P)))) P = (-n) * (C * V - J / fr) / (C + P) ^ 2 := by
  have hder : HasDerivAt (fun P ↦ V + n * (V * C / (C + P) - J / (fr * (C + P)))) _ P :=
    ((((hasDerivAt_const _ (V * C)).fun_div ((hasDerivAt_id' _).const_add C) (by positivity)).fun_sub ((hasDerivAt_const _ J).fun_div (((hasDerivAt_id' _).const_add C).const_mul fr) (by positivity))).const_mul n).const_add V
  rw [hder.deriv]
  field_simp
  ring

/-- The energy taken from the supply in one period minus the energy delivered to the output equals n·(C·P·V² + q²)/(C + P). -/
theorem supply_energy_sub_output_energy_per_period (C P V q n : ℝ) (hC : 0 < C) (hP : 0 < P) (hV : 0 < V) (hq : 0 < q) (hn : 0 < n) :
    V * (q + n * C * (q + P * V) / (C + P)) - q * (V + n * (C * V - q) / (C + P)) = n * (C * P * V ^ 2 + q ^ 2) / (C + P) := by
  ring

end DicksonChargePumpUnderLoadOutput
